import Mathlib

/-!
# Ratio of the Bade to the Axilrod–Teller–Muto energy for three Drude atoms

Three ground-state Drude atoms (isotropic oscillators) couple as point dipoles without retardation, overlap or exchange. E₃ is their third-order Axilrod–Teller–Muto energy and E₄ their fourth-order three-body (Bade) energy. The formulas for these energies are premises. With polarizability α, frequency ω and base length R, let x = α/R³.

For identical atoms on an isosceles triangle with legs L, t = R/(2L) is the base-angle cosine, Leg = L/R, cApex is the apex-angle cosine, E3t = E₃/(ħωx³), E4t = E₄/(ħωx⁴), and shp is the closed form of E₄/(xE₃).

For an equilateral triangle where one atom has polarizability sα and frequency rω, the premise is E₄/E₃ = −(15/11)·x·brk, with the bracket brk = s(1−eta) + 3/2 + eta and eta = 1/((r+1)(r+2)). The constant kr = −75/22 is E₄/(xE₃) for the equilateral triangle of identical atoms.
-/

open Real

namespace RatioOfTheBadeToThe

/-- For identical atoms on an isosceles triangle with nonzero Axilrod–Teller–Muto energy, the ratio E₄/(xE₃) equals −(5/2)·(1 + t² + 64t⁶(1 − 2t² + 2t⁴))/(1 + 3t² − 6t⁴). -/
theorem isosceles_bade_to_atm_ratio (t Leg cApex E3t E4t shp : ℝ) (ht : 0 < t) (hne : 1 + 3 * t ^ 2 - 6 * t ^ 4 ≠ 0)
    (hne1 : E3t ≠ 0) (eLeg : Leg = 1 / (2 * t)) (ecApex : cApex = 1 - 2 * t ^ 2)
    (eE3t : E3t = 9 / 16 * (1 + 3 * cApex * t ^ 2) / Leg ^ 6)
    (eE4t : E4t = (-45) / 64 * ((1 + cApex ^ 2) / Leg ^ 12 + 2 * (1 + t ^ 2) / Leg ^ 6))
    (eshp : shp = (-5) / 2 * (1 + t ^ 2 + 64 * t ^ 6 * (1 - 2 * t ^ 2 + 2 * t ^ 4)) / (1 + 3 * t ^ 2 - 6 * t ^ 4)) :
    E4t / E3t = shp := by
  subst eshp eE4t eE3t ecApex eLeg
  field_simp
  ring

/-- For the equilateral triangle with one different atom, the bracket in E₄/E₃ takes the value 2 + s/2 at r = 0, the slow-atom end. -/
theorem bracket_at_zero_frequency_ratio (s : ℝ) (hs : 0 < s) :
    s * (1 - 1 / ((0 + 1) * (0 + 2))) + 3 / 2 + 1 / ((0 + 1) * (0 + 2)) = 2 + s / 2 := by
  ring

/-- For the equilateral triangle with one different atom, the bracket minus its fast-atom value s + 3/2 equals −(s − 1)·eta. -/
theorem bracket_deviation_from_fast_atom_value (r s eta brk : ℝ) (hr : 0 < r) (hs : 0 < s) (eeta : eta = 1 / ((r + 1) * (r + 2)))
    (ebrk : brk = s * (1 - eta) + 3 / 2 + eta) :
    brk - s - 3 / 2 = (-(s - 1)) * eta := by
  subst ebrk eeta
  ring

/-- On the equilateral triangle with equal polarizabilities (s = 1), E₄/(xE₃) equals the identical-atom value −75/22 for every frequency ratio r > 0. -/
theorem ratio_independent_of_frequency_at_equal_polarizability (r kr : ℝ) (hr : 0 < r) (ekr : kr = (-75) / 22) :
    (-15) / 11 * (1 * (1 - 1 / ((r + 1) * (r + 2))) + 3 / 2 + 1 / ((r + 1) * (r + 2))) = kr := by
  subst ekr
  ring

end RatioOfTheBadeToThe
